import Mathlib

/-!
# Permeation through a pair of seals with a pumped interspace

Two equal elastomer seals separate a vessel from the outside, and a pump evacuates the interspace between them. One ideal gas is followed in the steady state at a single temperature. It crosses the seals by permeation alone, and its pressure in the vessel is taken as zero. Flows are throughputs (pressure times volume per time).

G is the permeation conductance of each seal, and S is the pumping speed available at the interspace. The partial pressures of the gas are pa outside, pmid in the interspace and pp at the pump inlet; p0 is the pump's ultimate partial pressure, at which its net throughput vanishes. The pump is connected through a tube of constant conductance Ct and has the speed Sp at its inlet. The pump removes Sp·(pp − p0), and the tube carries Ct·(pmid − pp).
-/

open Real

namespace PermeationThroughAPairOfSeals

/-- For zero ultimate pressure, the load of the pumped pair relative to a single seal is G/(S + 2G). The short form G/S is larger than this ratio by the factor 1 + 2G/S. -/
theorem short_load_ratio_div_full_load_ratio (G S : ℝ) (hG : 0 < G) (hS : 0 < S) :
    G / S / (G / (S + 2 * G)) = 1 + 2 * G / S := by
  field_simp

/-- The derivative of the vessel load G(G·pa + S·p0)/(S + 2G) with respect to the pumping speed S, at fixed G, pa and p0, is G²(2p0 − pa)/(S + 2G)². -/
theorem deriv_vessel_load_wrt_pumping_speed (G S pa p0 : ℝ) (hG : 0 < G) (hS : 0 < S) (hpa : 0 < pa) (hp0 : 0 < p0) :
    deriv (fun S ↦ G * (G * pa + S * p0) / (S + 2 * G)) S = G ^ 2 * (2 * p0 - pa) / (S + 2 * G) ^ 2 := by
  have hder : HasDerivAt (fun S ↦ G * (G * pa + S * p0) / (S + 2 * G)) _ S :=
    ((((hasDerivAt_id' _).mul_const p0).const_add (G * pa)).const_mul G).fun_div ((hasDerivAt_id' _).add_const (2 * G)) (by positivity)
  rw [hder.deriv]
  ring

/-- If the inlet pressure is pp = (Ct·pmid + Sp·p0)/(Ct + Sp), the throughput of the tube equals the effective speed Ct·Sp/(Ct + Sp) times pmid − p0. -/
theorem tube_throughput_eq_effective_speed_mul_pressure_difference (p0 Ct Sp pmid pp : ℝ) (hp0 : 0 < p0) (hCt : 0 < Ct) (hSp : 0 < Sp) (hpmid : 0 < pmid)
    (epp : pp = (Ct * pmid + Sp * p0) / (Ct + Sp)) :
    Ct * (pmid - pp) = Ct * Sp / (Ct + Sp) * (pmid - p0) := by
  subst epp
  field_simp
  ring

/-- At the same inlet pressure pp = (Ct·pmid + Sp·p0)/(Ct + Sp), the throughput removed by the pump also equals Ct·Sp/(Ct + Sp) times pmid − p0. -/
theorem pump_throughput_eq_effective_speed_mul_pressure_difference (p0 Ct Sp pmid pp : ℝ) (hp0 : 0 < p0) (hCt : 0 < Ct) (hSp : 0 < Sp) (hpmid : 0 < pmid)
    (epp : pp = (Ct * pmid + Sp * p0) / (Ct + Sp)) :
    Sp * (pp - p0) = Ct * Sp / (Ct + Sp) * (pmid - p0) := by
  subst epp
  field_simp
  ring

end PermeationThroughAPairOfSeals
